import Mathlib

/-!
# Recovering Schmidt coefficients from the window of catalysed entanglement conversion

Alice and Bob each hold a ⁴⁰Ca⁺ ion, modelled as an ideal four-level system. By local operations and classical communication they convert a state with Schmidt vector (a, a, 1/2−a, 1/2−a), 1/4 < a < 1/2, into a target (b, (1−b)/2, (1−b)/2, 0), 1/3 < b < 1, using a catalyst (c, 1−c), 1/2 ≤ c ≤ 1. Nielsen's criterion, taken as given, compares sums of the k largest Schmidt entries; Tₖ denotes this sum for the target with catalyst. Conversion is assumed certain exactly for c between edges u and v < 1; the criterion gives u = (2a−b)/(1−b) and v = b/(2a).

In the two theorems on T₄, x is b and z is c. In the others, x is the lower edge u and y the upper edge v; with D = 1−y+xy, the recovered coefficients are a = x/(2D) and b = xy/D.
-/

open Real

namespace RecoveringSchmidtCoefficientsFromTheWindow

/-- One minus the fifth and sixth Schmidt entries of the target with catalyst, each (1 − x)(1 − z)/2, equals x + (1 − x)z. This is the expression for T₄, with x = b and z = c. -/
theorem target_sum_of_four_largest_entries (x z : ℝ) (hx : 0 < x) (hz : 0 < z) :
    1 - 2 * (1 - x) * (1 - z) / 2 = x + (1 - x) * z := by
  ring

/-- The sum T₄ = x + (1 − x)z minus the catalyst's larger entry z equals x(1 − z), that is, T₄ − c = b(1 − c). -/
theorem target_sum_of_four_minus_catalyst_entry (x z : ℝ) (hx : 0 < x) (hz : 0 < z) :
    x + (1 - x) * z - z = x * (1 - z) := by
  ring

/-- For positive edges x and y with D ≠ 0 and b ≠ 1, inserting a = x/(2D) and b = xy/D into the lower-edge formula (2a − b)/(1 − b) returns x. -/
theorem recovered_coefficients_reproduce_lower_edge (x y : ℝ) (hx : 0 < x) (hy : 0 < y) (hne : 1 - x * y / (1 - y + x * y) ≠ 0)
    (hne1 : 2 * (1 - y + x * y) ≠ 0) (hne2 : 1 - y + x * y ≠ 0) :
    (2 * (x / (2 * (1 - y + x * y))) - x * y / (1 - y + x * y)) / (1 - x * y / (1 - y + x * y)) = x := by
  grind

/-- For positive edges x and y with D ≠ 0, inserting a = x/(2D) and b = xy/D into the upper-edge formula b/(2a) returns y. -/
theorem recovered_coefficients_reproduce_upper_edge (x y : ℝ) (hx : 0 < x) (hy : 0 < y) (hne : 2 * (x / (2 * (1 - y + x * y))) ≠ 0)
    (hne1 : 1 - y + x * y ≠ 0) (hne2 : 2 * (1 - y + x * y) ≠ 0) :
    x * y / (1 - y + x * y) / (2 * (x / (2 * (1 - y + x * y)))) = y := by
  field_simp

/-- For positive edges with D ≠ 0, the derivative of the source coefficient a = x/(2D) with respect to the lower edge x, at fixed upper edge y, is (1 − y)/(2D²). -/
theorem source_coefficient_deriv_wrt_lower_edge (x y : ℝ) (hx : 0 < x) (hy : 0 < y) (hne : 2 * (1 - y + x * y) ≠ 0)
    (hne1 : 2 * (1 - y + x * y) ^ 2 ≠ 0) :
    deriv (fun x ↦ x / (2 * (1 - y + x * y))) x = (1 - y) / (2 * (1 - y + x * y) ^ 2) := by
  have hder : HasDerivAt (fun x ↦ x / (2 * (1 - y + x * y))) _ x :=
    (hasDerivAt_id' _).fun_div ((((hasDerivAt_id' _).mul_const y).const_add (1 - y)).const_mul 2) hne
  rw [hder.deriv]
  field_simp
  ring

/-- For positive edges with D ≠ 0, the derivative of the source coefficient a = x/(2D) with respect to the upper edge y, at fixed lower edge x, is x(1 − x)/(2D²). -/
theorem source_coefficient_deriv_wrt_upper_edge (x y : ℝ) (hx : 0 < x) (hy : 0 < y) (hne : 2 * (1 - y + x * y) ≠ 0)
    (hne1 : 2 * (1 - y + x * y) ^ 2 ≠ 0) :
    deriv (fun y ↦ x / (2 * (1 - y + x * y))) y = x * (1 - x) / (2 * (1 - y + x * y) ^ 2) := by
  have hder : HasDerivAt (fun y ↦ x / (2 * (1 - y + x * y))) _ y :=
    (hasDerivAt_const _ x).fun_div ((((hasDerivAt_id' _).const_sub 1).fun_add ((hasDerivAt_id' _).const_mul x)).const_mul 2) hne
  rw [hder.deriv]
  field_simp
  ring

/-- For positive edges with D ≠ 0, the derivative of the target coefficient b = xy/D with respect to the lower edge x, at fixed upper edge y, is y(1 − y)/D². -/
theorem target_coefficient_deriv_wrt_lower_edge (x y : ℝ) (hx : 0 < x) (hy : 0 < y) (hne : 1 - y + x * y ≠ 0)
    (hne1 : (1 - y + x * y) ^ 2 ≠ 0) :
    deriv (fun x ↦ x * y / (1 - y + x * y)) x = y * (1 - y) / (1 - y + x * y) ^ 2 := by
  have hder : HasDerivAt (fun x ↦ x * y / (1 - y + x * y)) _ x :=
    ((hasDerivAt_id' _).mul_const y).fun_div (((hasDerivAt_id' _).mul_const y).const_add (1 - y)) hne
  rw [hder.deriv]
  ring

/-- For positive edges with D ≠ 0, the derivative of the target coefficient b = xy/D with respect to the upper edge y, at fixed lower edge x, is x/D². -/
theorem target_coefficient_deriv_wrt_upper_edge (x y : ℝ) (hx : 0 < x) (hy : 0 < y) (hne : 1 - y + x * y ≠ 0)
    (hne1 : (1 - y + x * y) ^ 2 ≠ 0) :
    deriv (fun y ↦ x * y / (1 - y + x * y)) y = x / (1 - y + x * y) ^ 2 := by
  have hder : HasDerivAt (fun y ↦ x * y / (1 - y + x * y)) _ y :=
    ((hasDerivAt_id' _).const_mul x).fun_div (((hasDerivAt_id' _).const_sub 1).fun_add ((hasDerivAt_id' _).const_mul x)) hne
  rw [hder.deriv]
  ring

end RecoveringSchmidtCoefficientsFromTheWindow
